import Mathlib

/-!
# Volume response of two-state sites to pressure and temperature

A glass-forming material is modelled with one mole of independent two-state sites per mole of atoms. Exciting a site from its lower to its upper state changes energy, volume and internal entropy by constant amounts. Here t is the absolute temperature, p the pressure and r the gas constant; u, w and q are the molar energy, volume and internal entropy of excitation. All six are positive. The equilibrium fraction of sites in the upper state is taken as zs = 1/(1 + exp((u + p·w − t·q)/(r·t))). The sites contribute w times this fraction to the molar volume.
-/

open Real

namespace VolumeResponseOfTwoStateSites

/-- When the site fraction follows equilibrium, the sites' molar volume falls with pressure at constant temperature at the rate w²·zs·(1 − zs)/(r·t). -/
theorem neg_site_volume_pressure_derivative (t p u w q r zs : ℝ) (ht : 0 < t) (hp : 0 < p) (hu : 0 < u) (hw : 0 < w) (hq : 0 < q)
    (hr : 0 < r) (ezs : zs = 1 / (1 + exp ((u + p * w - t * q) / (r * t)))) :
    (-w) * deriv (fun p ↦ 1 / (1 + exp ((u + p * w - t * q) / (r * t)))) p = w ^ 2 * zs * (1 - zs) / (r * t) := by
  subst ezs
  have hder : HasDerivAt (fun p ↦ 1 / (1 + exp ((u + p * w - t * q) / (r * t)))) _ p :=
    (hasDerivAt_const _ 1).fun_div ((((((hasDerivAt_id' _).mul_const w).const_add u).sub_const (t * q)).div_const (r * t)).exp.const_add 1) (by positivity)
  rw [hder.deriv]
  field_simp
  ring

/-- When the site fraction follows equilibrium, the derivative of the sites' molar volume with respect to temperature at constant pressure is (u + p·w)·w·zs·(1 − zs)/(r·t²). -/
theorem site_volume_temperature_derivative (t p u w q r zs : ℝ) (ht : 0 < t) (hp : 0 < p) (hu : 0 < u) (hw : 0 < w) (hq : 0 < q)
    (hr : 0 < r) (ezs : zs = 1 / (1 + exp ((u + p * w - t * q) / (r * t)))) :
    w * deriv (fun t ↦ 1 / (1 + exp ((u + p * w - t * q) / (r * t)))) t = (u + p * w) * w * zs * (1 - zs) / (r * t ^ 2) := by
  subst ezs
  have hder : HasDerivAt (fun t ↦ 1 / (1 + exp ((u + p * w - t * q) / (r * t)))) _ t :=
    (hasDerivAt_const _ 1).fun_div (((((hasDerivAt_id' _).mul_const q).const_sub (u + p * w)).fun_div ((hasDerivAt_id' _).const_mul r) (by positivity)).exp.const_add 1) (by positivity)
  rw [hder.deriv]
  field_simp
  ring

end VolumeResponseOfTwoStateSites
